import Mathlib

/-!
# Regular liquid mixtures: Scatchard–Hildebrand energy and the van Laar equations

Two liquid non-electrolytes mix randomly at fixed temperature T and pressure, with pair interactions and no excess volume or entropy, so excess Gibbs energy equals excess energy. Amounts are n1, n2, pure molar volumes w1, w2, total volume Vt, configurational energy Uc, excess energy UE. The cohesive energy densities k11, k12, k22 are composition-independent; −2·wi·wj·kij is Avogadro's constant squared times the volume integral of pair potential times pair distribution function. Component 1 has mole fraction x; Vb is the mean molar volume; p1, p2 and f1, f2 both denote volume fractions. L = k11+k22−2·k12 is the exchange energy density, gE the molar excess Gibbs energy, and gvl = gE/(RT), with gas constant R. The van Laar coefficients are a = w1·L/(RT) and b = w2·L/(RT); lg1, lg2 are the van Laar expressions for the logarithms of the activity coefficients.
-/

open Real

namespace RegularLiquidMixturesScatchardHildebrandEnergy

/-- With additive volumes, the configurational energy summed over like and unlike pairs equals −Vt·(p1²·k11 + 2·p1·p2·k12 + p2²·k22). -/
theorem configurational_energy_in_volume_fractions (n1 n2 w1 w2 k11 k12 k22 Vt Uc p1 p2 : ℝ) (hn1 : 0 < n1) (hn2 : 0 < n2) (hw1 : 0 < w1)
    (hw2 : 0 < w2) (hk11 : 0 < k11) (hk12 : 0 < k12) (hk22 : 0 < k22)
    (eVt : Vt = n1 * w1 + n2 * w2)
    (eUc : Uc = (n1 ^ 2 * ((-2) * w1 ^ 2 * k11) + 2 * n1 * n2 * ((-2) * w1 * w2 * k12) + n2 ^ 2 * ((-2) * w2 ^ 2 * k22)) / (2 * Vt))
    (ep1 : p1 = n1 * w1 / Vt) (ep2 : p2 = n2 * w2 / Vt) :
    Uc = (-Vt) * (p1 ^ 2 * k11 + 2 * p1 * p2 * k12 + p2 ^ 2 * k22) := by
  subst ep2 ep1 eUc eVt
  field_simp
  ring

/-- The configurational energy of the mixture minus those of the two separate pure liquids equals the total volume times both volume fractions times the exchange energy density k11 + k22 − 2·k12. -/
theorem excess_energy_in_volume_fractions (n1 n2 w1 w2 k11 k12 k22 Vt Uc UE p1 p2 : ℝ) (hn1 : 0 < n1) (hn2 : 0 < n2) (hw1 : 0 < w1)
    (hw2 : 0 < w2) (hk11 : 0 < k11) (hk12 : 0 < k12) (hk22 : 0 < k22)
    (hne : 2 * (n1 * w1 + 0 * w2) ≠ 0) (hne1 : 2 * (0 * w1 + n2 * w2) ≠ 0)
    (eVt : Vt = n1 * w1 + n2 * w2)
    (eUc : Uc = (n1 ^ 2 * ((-2) * w1 ^ 2 * k11) + 2 * n1 * n2 * ((-2) * w1 * w2 * k12) + n2 ^ 2 * ((-2) * w2 ^ 2 * k22)) / (2 * Vt))
    (eUE : UE = Uc - (n1 ^ 2 * ((-2) * w1 ^ 2 * k11) + 2 * n1 * 0 * ((-2) * w1 * w2 * k12) + 0 ^ 2 * ((-2) * w2 ^ 2 * k22)) / (2 * (n1 * w1 + 0 * w2)) - (0 ^ 2 * ((-2) * w1 ^ 2 * k11) + 2 * 0 * n2 * ((-2) * w1 * w2 * k12) + n2 ^ 2 * ((-2) * w2 ^ 2 * k22)) / (2 * (0 * w1 + n2 * w2)))
    (ep1 : p1 = n1 * w1 / Vt) (ep2 : p2 = n2 * w2 / Vt) :
    UE = Vt * p1 * p2 * (k11 + k22 - 2 * k12) := by
  subst ep2 ep1 eUE eUc eVt
  field_simp
  ring

/-- For positive L, the molar excess Gibbs energy L·Vb·f1·f2 equals the van Laar expression in the mole fractions with the coefficients L·w1 and L·w2. -/
theorem excess_gibbs_energy_has_van_laar_form (w1 w2 L x Vb f1 f2 gE : ℝ) (hw1 : 0 < w1) (hw2 : 0 < w2) (hL : 0 < L) (hx : 0 < x)
    (hne : Vb ≠ 0) (hne1 : L * w1 * x + L * w2 * (1 - x) ≠ 0)
    (eVb : Vb = w1 * x + w2 * (1 - x)) (ef1 : f1 = w1 * x / Vb)
    (ef2 : f2 = w2 * (1 - x) / Vb) (egE : gE = L * Vb * f1 * f2) :
    L * w1 * (L * w2) * x * (1 - x) / (L * w1 * x + L * w2 * (1 - x)) = gE := by
  subst egE ef2 ef1 eVb
  field_simp

/-- For positive a and b, the partial molar quantity gvl + (1 − x)·d(gvl)/dx of the van Laar excess Gibbs energy in units of RT equals lg1, the van Laar expression for the logarithm of the activity coefficient of component 1. -/
theorem van_laar_log_activity_coefficient_one_from_excess_gibbs (a b x gvl lg1 : ℝ) (ha : 0 < a) (hb : 0 < b) (hx : 0 < x)
    (hne : a * x + b * (1 - x) ≠ 0)
    (egvl : gvl = a * b * x * (1 - x) / (a * x + b * (1 - x)))
    (elg1 : lg1 = a * (b * (1 - x) / (a * x + b * (1 - x))) ^ 2) :
    gvl + (1 - x) * deriv (fun x ↦ a * b * x * (1 - x) / (a * x + b * (1 - x))) x = lg1 := by
  subst elg1 egvl
  have hder : HasDerivAt (fun x ↦ a * b * x * (1 - x) / (a * x + b * (1 - x))) _ x :=
    (((hasDerivAt_id' _).const_mul (a * b)).fun_mul ((hasDerivAt_id' _).const_sub 1)).fun_div (((hasDerivAt_id' _).const_mul a).fun_add (((hasDerivAt_id' _).const_sub 1).const_mul b)) hne
  rw [hder.deriv]
  field_simp
  ring

/-- For positive a and b, the partial molar quantity gvl − x·d(gvl)/dx of the van Laar excess Gibbs energy in units of RT equals lg2, the van Laar expression for the logarithm of the activity coefficient of component 2. -/
theorem van_laar_log_activity_coefficient_two_from_excess_gibbs (a b x gvl lg2 : ℝ) (ha : 0 < a) (hb : 0 < b) (hx : 0 < x)
    (hne : a * x + b * (1 - x) ≠ 0)
    (egvl : gvl = a * b * x * (1 - x) / (a * x + b * (1 - x)))
    (elg2 : lg2 = b * (a * x / (a * x + b * (1 - x))) ^ 2) :
    gvl - x * deriv (fun x ↦ a * b * x * (1 - x) / (a * x + b * (1 - x))) x = lg2 := by
  subst elg2 egvl
  have hder : HasDerivAt (fun x ↦ a * b * x * (1 - x) / (a * x + b * (1 - x))) _ x :=
    (((hasDerivAt_id' _).const_mul (a * b)).fun_mul ((hasDerivAt_id' _).const_sub 1)).fun_div (((hasDerivAt_id' _).const_mul a).fun_add (((hasDerivAt_id' _).const_sub 1).const_mul b)) hne
  rw [hder.deriv]
  field_simp
  ring

/-- For positive a and b, the van Laar expressions for the logarithms of the two activity coefficients satisfy the Gibbs–Duhem relation x·d(lg1)/dx = −(1 − x)·d(lg2)/dx. -/
theorem van_laar_satisfies_gibbs_duhem (a b x : ℝ) (ha : 0 < a) (hb : 0 < b) (hx : 0 < x) (hne : a * x + b * (1 - x) ≠ 0) :
    x * deriv (fun x ↦ a * (b * (1 - x) / (a * x + b * (1 - x))) ^ 2) x = (-(1 - x)) * deriv (fun x ↦ b * (a * x / (a * x + b * (1 - x))) ^ 2) x := by
  have hder1 : HasDerivAt (fun x ↦ a * (b * (1 - x) / (a * x + b * (1 - x))) ^ 2) _ x :=
    (((((hasDerivAt_id' _).const_sub 1).const_mul b).fun_div (((hasDerivAt_id' _).const_mul a).fun_add (((hasDerivAt_id' _).const_sub 1).const_mul b)) hne).fun_pow 2).const_mul a
  have hder2 : HasDerivAt (fun x ↦ b * (a * x / (a * x + b * (1 - x))) ^ 2) _ x :=
    ((((hasDerivAt_id' _).const_mul a).fun_div (((hasDerivAt_id' _).const_mul a).fun_add (((hasDerivAt_id' _).const_sub 1).const_mul b)) hne).fun_pow 2).const_mul b
  rw [hder1.deriv, hder2.deriv]
  ring

/-- For positive L, the derivative of the molar excess Gibbs energy L·Vb·f1·f2 with respect to the mole fraction x equals L·(w1·f2² − w2·f1²). -/
theorem excess_gibbs_energy_derivative_in_mole_fraction (w1 w2 L x Vb f1 f2 : ℝ) (hw1 : 0 < w1) (hw2 : 0 < w2) (hL : 0 < L) (hx : 0 < x)
    (hne : Vb ≠ 0) (hne1 : w1 * x + w2 * (1 - x) ≠ 0) (eVb : Vb = w1 * x + w2 * (1 - x))
    (ef1 : f1 = w1 * x / Vb) (ef2 : f2 = w2 * (1 - x) / Vb) :
    deriv (fun x ↦ L * (w1 * x + w2 * (1 - x)) * (w1 * x / (w1 * x + w2 * (1 - x))) * (w2 * (1 - x) / (w1 * x + w2 * (1 - x)))) x = L * (w1 * f2 ^ 2 - w2 * f1 ^ 2) := by
  subst ef2 ef1 eVb
  have hder : HasDerivAt (fun x ↦ L * (w1 * x + w2 * (1 - x)) * (w1 * x / (w1 * x + w2 * (1 - x))) * (w2 * (1 - x) / (w1 * x + w2 * (1 - x)))) _ x :=
    (((((hasDerivAt_id' _).const_mul w1).fun_add (((hasDerivAt_id' _).const_sub 1).const_mul w2)).const_mul L).fun_mul (((hasDerivAt_id' _).const_mul w1).fun_div (((hasDerivAt_id' _).const_mul w1).fun_add (((hasDerivAt_id' _).const_sub 1).const_mul w2)) hne1)).fun_mul ((((hasDerivAt_id' _).const_sub 1).const_mul w2).fun_div (((hasDerivAt_id' _).const_mul w1).fun_add (((hasDerivAt_id' _).const_sub 1).const_mul w2)) hne1)
  rw [hder.deriv]
  field_simp
  ring

/-- The derivative of the volume fraction of component 1 with respect to its mole fraction x equals w1·w2/Vb². -/
theorem volume_fraction_derivative_in_mole_fraction (w1 w2 x Vb : ℝ) (hw1 : 0 < w1) (hw2 : 0 < w2) (hx : 0 < x)
    (hne : w1 * x + w2 * (1 - x) ≠ 0) (hne1 : Vb ^ 2 ≠ 0) (eVb : Vb = w1 * x + w2 * (1 - x)) :
    deriv (fun x ↦ w1 * x / (w1 * x + w2 * (1 - x))) x = w1 * w2 / Vb ^ 2 := by
  subst eVb
  have hder : HasDerivAt (fun x ↦ w1 * x / (w1 * x + w2 * (1 - x))) _ x :=
    ((hasDerivAt_id' _).const_mul w1).fun_div (((hasDerivAt_id' _).const_mul w1).fun_add (((hasDerivAt_id' _).const_sub 1).const_mul w2)) hne
  rw [hder.deriv]
  ring

end RegularLiquidMixturesScatchardHildebrandEnergy
